import Mathlib

/-!
# Threshold shift from hole traps after negative gate stress

Independent interface traps, empty at first, capture holes during a negative gate stress and emit them during recovery at zero bias. A trap is neutral when empty and positively charged when filled. Its time constant tau is the same for capture under stress and emission in recovery. The time z counts from the start of the phase considered; A is the stress duration and B the recovery duration.

For the gate voltage, the oxide is a planar layer with no other charge in it. Cx is its capacitance per area, phims the work-function term, psis the surface potential, and Qs and Qt are the semiconductor and trapped charges per area. Threshold means fixed psis and Qs.

For traps spread uniformly over all ln tau, log(1 + A/B) is the size of the threshold shift in units of qD/Cx, with q the hole charge and D the trap number per area and unit of ln tau.
-/

open Real

namespace ThresholdShiftFromHoleTrapsAfter

/-- During stress, the filling probability 1 − exp(−z/tau) grows at a rate equal to the empty probability divided by tau. -/
theorem filled_probability_satisfies_capture_equation (tau z : ℝ) (htau : 0 < tau) (hz : 0 < z) :
    deriv (fun z ↦ 1 - exp ((-z) / tau)) z = (1 - (1 - exp ((-z) / tau))) / tau := by
  have hder : HasDerivAt (fun z ↦ 1 - exp ((-z) / tau)) _ z :=
    ((hasDerivAt_id' _).fun_neg.div_const tau).exp.const_sub 1
  rw [hder.deriv]
  ring

/-- During recovery after a stress of duration A, the filling probability (1 − exp(−A/tau))·exp(−z/tau) changes at a rate equal to minus itself divided by tau. -/
theorem filled_probability_satisfies_emission_equation (A tau z : ℝ) (hA : 0 < A) (htau : 0 < tau) (hz : 0 < z) :
    deriv (fun z ↦ (1 - exp ((-A) / tau)) * exp ((-z) / tau)) z = (-(1 - exp ((-A) / tau))) * exp ((-z) / tau) / tau := by
  have hder : HasDerivAt (fun z ↦ (1 - exp ((-A) / tau)) * exp ((-z) / tau)) _ z :=
    ((hasDerivAt_id' _).fun_neg.div_const tau).exp.const_mul (1 - exp ((-A) / tau))
  rw [hder.deriv]
  ring

/-- At the same surface potential and semiconductor charge, the gate voltage with trapped charge Qt minus the gate voltage without it is −Qt/Cx. -/
theorem threshold_shift_eq_neg_trapped_charge_div_capacitance (phims psis Qs Qt Cx : ℝ) (hphims : 0 < phims) (hpsis : 0 < psis) (hQs : 0 < Qs)
    (hQt : 0 < Qt) (hCx : 0 < Cx) :
    phims + psis - (Qs + Qt) / Cx - (phims + psis - Qs / Cx) = (-Qt) / Cx := by
  ring

/-- The slope of log(1 + A/B) against the logarithm of the recovery duration B, at fixed stress duration A, is −A/(A + B). -/
theorem log_recovery_slope_per_log_time (A B : ℝ) (hA : 0 < A) (hB : 0 < B) :
    B * deriv (fun B ↦ log (1 + A / B)) B = (-A) / (A + B) := by
  have hder : HasDerivAt (fun B ↦ log (1 + A / B)) _ B :=
    (((hasDerivAt_const _ A).fun_div (hasDerivAt_id' _) (by positivity)).const_add 1).log (by positivity)
  rw [hder.deriv]
  field_simp
  ring

end ThresholdShiftFromHoleTrapsAfter
